import Mathlib

/-!
# Polishing rate with a pressure threshold under exponentially distributed contact pressure

A flat wafer is polished by a pad sliding over it at the uniform relative speed V. At local contact pressure p, thickness is removed at the rate k·V·max(p − pt, 0), where k > 0 is a constant removal coefficient and pt > 0 is the local threshold pressure. The pressure p fluctuates with the same exponential distribution at every point, and by load balance its mean is the nominal pressure P (load divided by wafer area). Averaging gives the macroscopic removal rate r̄(P) = k·V·P·exp(−pt/P), which the theorems take as their starting point. The variable x = pt/P is the threshold in units of the nominal pressure; in terms of it, d²r̄/dP² = (k·V/pt)·x³·exp(−x). Derivatives with respect to P are taken at fixed k, V and pt.
-/

open Real

namespace PolishingRateWithAPressureThreshold

/-- For positive P, pt, k and V, the derivative of the macroscopic removal rate k·V·P·exp(−pt/P) with respect to the nominal pressure P is k·V·(1 + pt/P)·exp(−pt/P). -/
theorem slope_of_macroscopic_removal_rate (P pt k V : ℝ) (hP : 0 < P) (hpt : 0 < pt) (hk : 0 < k) (hV : 0 < V) :
    deriv (fun P ↦ k * V * P * exp ((-pt) / P)) P = k * V * (1 + pt / P) * exp ((-pt) / P) := by
  have hder : HasDerivAt (fun P ↦ k * V * P * exp ((-pt) / P)) _ P :=
    ((hasDerivAt_id' _).const_mul (k * V)).fun_mul ((hasDerivAt_const _ (-pt)).fun_div (hasDerivAt_id' _) (by positivity)).exp
  rw [hder.deriv]
  field_simp
  ring

/-- For x > 0, the function x³·exp(−x), to which the second pressure derivative of the rate is proportional, has the derivative x²·(3 − x)·exp(−x) with respect to x. -/
theorem derivative_of_rate_curvature_profile (x : ℝ) (hx : 0 < x) :
    deriv (fun x ↦ x ^ 3 * exp (-x)) x = x ^ 2 * (3 - x) * exp (-x) := by
  have hder : HasDerivAt (fun x ↦ x ^ 3 * exp (-x)) _ x :=
    ((hasDerivAt_id' _).fun_pow 3).fun_mul (hasDerivAt_id' _).fun_neg.exp
  rw [hder.deriv]
  ring

/-- For positive P and pt, the apparent pressure exponent (P/r̄)·dr̄/dP of the macroscopic removal rate equals 1 + pt/P. It is written here for P·exp(−pt/P), the rate without its constant factor k·V. -/
theorem apparent_pressure_exponent_eq_one_add_threshold_ratio (P pt : ℝ) (hP : 0 < P) (hpt : 0 < pt) :
    P * deriv (fun P ↦ P * exp ((-pt) / P)) P / (P * exp ((-pt) / P)) = 1 + pt / P := by
  have hder : HasDerivAt (fun P ↦ P * exp ((-pt) / P)) _ P :=
    (hasDerivAt_id' _).fun_mul ((hasDerivAt_const _ (-pt)).fun_div (hasDerivAt_id' _) (by positivity)).exp
  rw [hder.deriv]
  field_simp
  ring

end PolishingRateWithAPressureThreshold
